import Mathlib

/-!
# Kinetic stress and the Kohn–Sham barrier in a two-orbital model of H₂

In a one-dimensional H₂ model (atomic units), two electrons occupy a Heitler–London singlet of Gaussian orbitals centred at ±a, where a > 0 is half the bond length. A harmonic well and a tailored repulsion make this the ground state. The position along the bond is x, the orbital overlap is Sv = exp(−a²), and g = exp(−x²)/√π, Av = 2Sv/(1+Sv²), Dn = cosh(2ax)+Sv, sig = sinh(2ax).

Closed forms are assumed for the density n = Av·g·Dn, the kinetic stresses (momentum fluxes) Tk of the interacting electrons and TKS of the Kohn–Sham system of equal density, and the excess kinetic stress dT = Av·a²(1−Sv²)·g/Dn.

The Hartree-exchange-correlation potential is vHxc = −a·x·sig/Dn + a²(1−Sv²)/(2Dn²), whose second term is a barrier at the bond midpoint. The product n·d(vHxc)/dx is the x-derivative of the interaction stress plus term2 = −2Av·a²(1−Sv²)·g·(x/Dn + a·sig/Dn²).
-/

open Real

namespace KineticStressAndTheKohnSham

/-- The x-derivative of the density, divided by the density, equals −2x + 2a·sig/Dn. -/
theorem log_derivative_of_density (x a Sv Dn Av g n sig : ℝ) (ha : 0 < a) (eSv : Sv = exp (-a ^ 2))
    (eDn : Dn = cosh (2 * a * x) + Sv) (eAv : Av = 2 * Sv / (1 + Sv ^ 2))
    (eg : g = exp (-x ^ 2) / √π) (en : n = Av * g * Dn) (esig : sig = sinh (2 * a * x)) :
    deriv (fun x ↦ 2 * exp (-a ^ 2) / (1 + (exp (-a ^ 2)) ^ 2) * (exp (-x ^ 2) / √π) * (cosh (2 * a * x) + exp (-a ^ 2))) x / n = (-2) * x + 2 * a * sig / Dn := by
  subst esig en eg eAv eDn eSv
  have hder : HasDerivAt (fun x ↦ 2 * exp (-a ^ 2) / (1 + (exp (-a ^ 2)) ^ 2) * (exp (-x ^ 2) / √π) * (cosh (2 * a * x) + exp (-a ^ 2))) _ x :=
    ((((hasDerivAt_id' _).fun_pow 2).fun_neg.exp.div_const (√π)).const_mul (2 * exp (-a ^ 2) / (1 + (exp (-a ^ 2)) ^ 2))).fun_mul (((hasDerivAt_id' _).const_mul (2 * a)).cosh.add_const (exp (-a ^ 2)))
  rw [hder.deriv]
  field_simp
  ring

/-- The closed form of the interacting kinetic stress Tk equals that of the Kohn–Sham kinetic stress TKS plus dT = Av·a²(1−Sv²)·g/Dn. -/
theorem kinetic_stress_eq_kohn_sham_plus_excess (x a Sv Av Dn g n TKS Tk dT : ℝ) (ha : 0 < a) (eSv : Sv = exp (-a ^ 2))
    (eAv : Av = 2 * Sv / (1 + Sv ^ 2)) (eDn : Dn = cosh (2 * a * x) + Sv)
    (eg : g = exp (-x ^ 2) / √π) (en : n = Av * g * Dn)
    (eTKS : TKS = n / 2 - Av * a ^ 2 * g * (Sv + (1 - Sv ^ 2) / Dn))
    (eTk : Tk = n / 2 - Av * Sv * a ^ 2 * g) (edT : dT = Av * a ^ 2 * (1 - Sv ^ 2) * g / Dn) :
    Tk = TKS + dT := by
  subst edT eTk eTKS en eg eDn eAv eSv
  ring

/-- The excess kinetic stress dT, divided by twice the density, equals the barrier term a²(1−Sv²)/(2Dn²). -/
theorem excess_kinetic_stress_over_twice_density_eq_barrier (x a Sv Dn Av g dT n : ℝ) (ha : 0 < a) (eSv : Sv = exp (-a ^ 2))
    (eDn : Dn = cosh (2 * a * x) + Sv) (eAv : Av = 2 * Sv / (1 + Sv ^ 2))
    (eg : g = exp (-x ^ 2) / √π) (edT : dT = Av * a ^ 2 * (1 - Sv ^ 2) * g / Dn)
    (en : n = Av * g * Dn) :
    dT / (2 * n) = a ^ 2 * (1 - Sv ^ 2) / (2 * Dn ^ 2) := by
  subst en edT eg eAv eDn eSv
  field_simp

/-- The x-derivative of the excess kinetic stress dT equals term2 = −2Av·a²(1−Sv²)·g·(x/Dn + a·sig/Dn²). -/
theorem derivative_of_excess_kinetic_stress (x a Sv Av Dn g sig term2 : ℝ) (ha : 0 < a) (eSv : Sv = exp (-a ^ 2))
    (eAv : Av = 2 * Sv / (1 + Sv ^ 2)) (eDn : Dn = cosh (2 * a * x) + Sv)
    (eg : g = exp (-x ^ 2) / √π) (esig : sig = sinh (2 * a * x))
    (eterm2 : term2 = (-2) * Av * a ^ 2 * (1 - Sv ^ 2) * g * (x / Dn + a * sig / Dn ^ 2)) :
    deriv (fun x ↦ 2 * exp (-a ^ 2) / (1 + (exp (-a ^ 2)) ^ 2) * a ^ 2 * (1 - (exp (-a ^ 2)) ^ 2) * (exp (-x ^ 2) / √π) / (cosh (2 * a * x) + exp (-a ^ 2))) x = term2 := by
  subst eterm2 esig eg eDn eAv eSv
  have hder : HasDerivAt (fun x ↦ 2 * exp (-a ^ 2) / (1 + (exp (-a ^ 2)) ^ 2) * a ^ 2 * (1 - (exp (-a ^ 2)) ^ 2) * (exp (-x ^ 2) / √π) / (cosh (2 * a * x) + exp (-a ^ 2))) _ x :=
    ((((hasDerivAt_id' _).fun_pow 2).fun_neg.exp.div_const (√π)).const_mul (2 * exp (-a ^ 2) / (1 + (exp (-a ^ 2)) ^ 2) * a ^ 2 * (1 - (exp (-a ^ 2)) ^ 2))).fun_div (((hasDerivAt_id' _).const_mul (2 * a)).cosh.add_const (exp (-a ^ 2))) (by positivity)
  rw [hder.deriv]
  grind

end KineticStressAndTheKohnSham
